import Mathlib

/-!
# Lower Energy Sheet and Uncoupled Paraboloid of an Orbital Doublet in a Square Site

A point defect has two real orbital states, x and y, and four neighbours at the corners of a square. The neighbours move in a bond stretch q1 and an in-plane bend q2, scaled so that their squared displacements sum to q1² + q2². Spin-orbit coupling and nuclear kinetic energy are left out, and the energy is zero in the undistorted square.

To second order, both states share the energy k1·q1²/2 + k2·q2²/2, with force constants k1 and k2. The stretch adds +f1·q1 to the energy of x and −f1·q1 to that of y; the bend couples the states by the matrix element f2·q2. The polar coordinates rho and p are defined by f1·q1 = rho·cos p and f2·q2 = rho·sin p. The energies s1 and s2 are fᵢ²/(2kᵢ), and Sp is 1/(cos²p/s1 + sin²p/s2).
-/

open Real

namespace LowerEnergySheetAndUncoupledParaboloid

/-- In the polar coordinates rho and p, the energy of the lower sheet equals (rho − 2·Sp)²/(4·Sp) − Sp. -/
theorem lower_sheet_energy_eq_completed_square (k1 k2 f1 f2 rho p s1 s2 Sp : ℝ) (hk1 : 0 < k1) (hk2 : 0 < k2) (hf1 : 0 < f1)
    (hf2 : 0 < f2) (hrho : 0 < rho) (hp : 0 < p)
    (hne : (cos p) ^ 2 / s1 + (sin p) ^ 2 / s2 ≠ 0) (hne1 : 4 * Sp ≠ 0)
    (es1 : s1 = f1 ^ 2 / (2 * k1)) (es2 : s2 = f2 ^ 2 / (2 * k2))
    (eSp : Sp = 1 / ((cos p) ^ 2 / s1 + (sin p) ^ 2 / s2)) :
    k1 * (rho * cos p / f1) ^ 2 / 2 + k2 * (rho * sin p / f2) ^ 2 / 2 - rho = (rho - 2 * Sp) ^ 2 / (4 * Sp) - Sp := by
  subst eSp es2 es1
  grind

/-- Without the bend coupling (f2 = 0), the energy of state x is that of a paraboloid centred at q1 = −f1/k1 and q2 = 0 and lowered by s1. -/
theorem x_state_energy_without_bend_coupling_eq_displaced_paraboloid (q1 q2 k1 k2 f1 s1 : ℝ) (hq1 : 0 < q1) (hq2 : 0 < q2) (hk1 : 0 < k1) (hk2 : 0 < k2)
    (hf1 : 0 < f1) (es1 : s1 = f1 ^ 2 / (2 * k1)) :
    k1 * q1 ^ 2 / 2 + k2 * q2 ^ 2 / 2 + f1 * q1 = k1 * (q1 + f1 / k1) ^ 2 / 2 + k2 * q2 ^ 2 / 2 - s1 := by
  subst es1
  field_simp
  ring

end LowerEnergySheetAndUncoupledParaboloid
